import Mathlib

/-!
# Rayleigh pitches of a mask grating and the response of the zero order

Light from air, incident at angle θ in the plane across the grating lines, crosses a glass plate to a thin-film grating on its lower face, with air beyond. At its Rayleigh pitch, a diffraction order runs along the surface. s is sin θ, nn the refractive index of the medium in which the order is followed, and x the pitch divided by the vacuum wavelength.

The film is modelled as a sheet with mean strength a and cosine modulation of amplitude 2·bb. The electric field is along the lines, and only orders −1, 0 and +1 are kept. In units of the vacuum wavenumber, q0 and g are the normal wave-vector components of order 0 in glass and order +1 in air. The transmitted zero-order amplitude is 2·q0/(cc + bb²/(g + gg)). Here gg is order +1's glass component minus i·a, and cc collects the terms from orders 0 and −1. q0, cc, gg and bb are taken as positive reals.
-/

open Real

namespace RayleighPitchesOfAMaskGrating

/-- The Rayleigh pitch of order +1, in units of the wavelength, is 1/(nn − s). Its derivative with respect to the sine of the angle of incidence equals the square of this pitch. -/
theorem deriv_rayleigh_pitch_plus_one_wrt_sin_angle (s nn : ℝ) (hs : 0 < s) (hnn : 0 < nn) (hne : nn - s ≠ 0) (hne1 : (nn - s) ^ 2 ≠ 0) :
    deriv (fun s ↦ 1 / (nn - s)) s = 1 / (nn - s) ^ 2 := by
  have hder : HasDerivAt (fun s ↦ 1 / (nn - s)) _ s :=
    (hasDerivAt_const _ 1).fun_div ((hasDerivAt_id' _).const_sub nn) hne
  rw [hder.deriv]
  ring

/-- At the Rayleigh pitch of order +1 in air, x = 1/(1 − s), the derivative of this order's squared normal wave-vector component with respect to x is 2(1 − s)². -/
theorem deriv_sq_normal_component_at_rayleigh_pitch (s : ℝ) (hs : 0 < s) (hne : 1 / (1 - s) ≠ 0) (hne1 : 1 - s ≠ 0) :
    deriv (fun x ↦ 1 - (s + 1 / x) ^ 2) (1 / (1 - s)) = 2 * (1 - s) ^ 2 := by
  have hder : HasDerivAt (fun x ↦ 1 - (s + 1 / x) ^ 2) _ (1 / (1 - s)) :=
    ((((hasDerivAt_const _ 1).fun_div (hasDerivAt_id' _) (by positivity)).const_add s).fun_pow 2).const_sub 1
  rw [hder.deriv]
  field_simp
  ring

/-- At g = 0, where order +1 runs along the surface in air, the derivative of the logarithm of the transmitted zero-order amplitude with respect to g is bb²/(gg·(cc·gg + bb²)). -/
theorem log_deriv_zero_order_amplitude_at_rayleigh_pitch (q0 cc gg bb : ℝ) (hq0 : 0 < q0) (hcc : 0 < cc) (hgg : 0 < gg) (hbb : 0 < bb)
    (hne : cc + bb ^ 2 / (0 + gg) ≠ 0) (hne1 : 0 + gg ≠ 0) :
    deriv (fun g ↦ log (2 * q0 / (cc + bb ^ 2 / (g + gg)))) 0 = bb ^ 2 / (gg * (cc * gg + bb ^ 2)) := by
  have hder : HasDerivAt (fun g ↦ log (2 * q0 / (cc + bb ^ 2 / (g + gg)))) _ 0 :=
    ((hasDerivAt_const _ (2 * q0)).fun_div (((hasDerivAt_const _ (bb ^ 2)).fun_div ((hasDerivAt_id' _).add_const gg) (by positivity)).const_add cc) (by positivity)).log (by positivity)
  rw [hder.deriv]
  field_simp
  ring

end RayleighPitchesOfAMaskGrating
